import Mathlib

/-!
# Composition of CVD tungsten silicide from exhaust readings

WSiₓ is deposited at steady state from WF₆ and SiH₄; the only other products are SiF₄, HF and H₂. Here xs is the deposit's Si/W ratio, ss the molar feed ratio SiH₄/WF₆, aa the WF₆ conversion, and fs the fraction of released fluorine leaving as SiF₄. The exhaust readings ws, qs, hs are moles of WF₆, SiF₄, H₂ leaving per mole of WF₆ fed; rs is the unconverted fraction of SiH₄. Element balances give ws = 1−aa, rs = 1−aa(xs+3fs/2)/ss, qs = 3fs·aa/2 and hs = aa(2xs+6fs−3). The silane route estimates xs as (ss(1−rs)−qs)/aa, the hydrogen route as 3/2+(hs−4qs)/(2aa). Further, dw, dr, dq, dh are errors in ws, rs, qs, hs; eps is a relative calibration error; ds counts additional moles of silane decomposing on a wall (SiH₄ → Si + 2H₂) per mole of WF₆ fed.
-/

open Real

namespace CompositionOfCvdTungstenSilicideFrom

/-- With the SiH₄ and SiF₄ readings given by the element balances, the silane route returns the Si/W ratio xs. -/
theorem silane_route_recovers_composition (xs fs aa ss : ℝ) (hxs : 0 < xs) (hfs : 0 < fs) (haa : 0 < aa) (hss : 0 < ss) :
    (ss * (1 - (1 - aa * (xs + 3 * fs / 2) / ss)) - 3 * fs * aa / 2) / aa = xs := by
  field_simp
  ring

/-- With the H₂ and SiF₄ readings given by the element balances, the hydrogen route returns the Si/W ratio xs. -/
theorem hydrogen_route_recovers_composition (xs fs aa : ℝ) (hxs : 0 < xs) (hfs : 0 < fs) (haa : 0 < aa) :
    3 / 2 + (aa * (2 * xs + 6 * fs - 3) - 4 * (3 * fs * aa / 2)) / (2 * aa) = xs := by
  field_simp
  ring

/-- The differential of the silane-route estimate x_S with respect to the readings ws, rs and qs is (x_S·dw − ss·dr − dq)/(1 − ws). -/
theorem silane_route_first_order_error (ss ws rs qs dw dr dq : ℝ) (hss : 0 < ss) (hws : 0 < ws) (hrs : 0 < rs) (hqs : 0 < qs)
    (hdw : 0 < dw) (hdr : 0 < dr) (hdq : 0 < dq) (hne : 1 - ws ≠ 0) :
    deriv (fun ws ↦ (ss * (1 - rs) - qs) / (1 - ws)) ws * dw + deriv (fun rs ↦ (ss * (1 - rs) - qs) / (1 - ws)) rs * dr + deriv (fun qs ↦ (ss * (1 - rs) - qs) / (1 - ws)) qs * dq = ((ss * (1 - rs) - qs) / (1 - ws) * dw - ss * dr - dq) / (1 - ws) := by
  have hder1 : HasDerivAt (fun ws ↦ (ss * (1 - rs) - qs) / (1 - ws)) _ ws :=
    (hasDerivAt_const _ (ss * (1 - rs) - qs)).fun_div ((hasDerivAt_id' _).const_sub 1) hne
  have hder2 : HasDerivAt (fun rs ↦ (ss * (1 - rs) - qs) / (1 - ws)) _ rs :=
    ((((hasDerivAt_id' _).const_sub 1).const_mul ss).sub_const qs).div_const (1 - ws)
  have hder3 : HasDerivAt (fun qs ↦ (ss * (1 - rs) - qs) / (1 - ws)) _ qs :=
    ((hasDerivAt_id' _).const_sub (ss * (1 - rs))).div_const (1 - ws)
  rw [hder1.deriv, hder2.deriv, hder3.deriv]
  field_simp
  ring

/-- The differential of the hydrogen-route estimate x_H with respect to the readings ws, qs and hs is ((x_H − 3/2)·dw − 2dq + dh/2)/(1 − ws). -/
theorem hydrogen_route_first_order_error (ws qs hs dw dq dh : ℝ) (hws : 0 < ws) (hqs : 0 < qs) (hhs : 0 < hs) (hdw : 0 < dw)
    (hdq : 0 < dq) (hdh : 0 < dh) (hne : 2 * (1 - ws) ≠ 0) (hne1 : 1 - ws ≠ 0) :
    deriv (fun ws ↦ 3 / 2 + (hs - 4 * qs) / (2 * (1 - ws))) ws * dw + deriv (fun qs ↦ 3 / 2 + (hs - 4 * qs) / (2 * (1 - ws))) qs * dq + deriv (fun hs ↦ 3 / 2 + (hs - 4 * qs) / (2 * (1 - ws))) hs * dh = ((hs - 4 * qs) / (2 * (1 - ws)) * dw - 2 * dq + dh / 2) / (1 - ws) := by
  have hder1 : HasDerivAt (fun ws ↦ 3 / 2 + (hs - 4 * qs) / (2 * (1 - ws))) _ ws :=
    ((hasDerivAt_const _ (hs - 4 * qs)).fun_div (((hasDerivAt_id' _).const_sub 1).const_mul 2) hne).const_add (3 / 2)
  have hder2 : HasDerivAt (fun qs ↦ 3 / 2 + (hs - 4 * qs) / (2 * (1 - ws))) _ qs :=
    ((((hasDerivAt_id' _).const_mul 4).const_sub hs).div_const (2 * (1 - ws))).const_add (3 / 2)
  have hder3 : HasDerivAt (fun hs ↦ 3 / 2 + (hs - 4 * qs) / (2 * (1 - ws))) _ hs :=
    (((hasDerivAt_id' _).sub_const (4 * qs)).div_const (2 * (1 - ws))).const_add (3 / 2)
  rw [hder1.deriv, hder2.deriv, hder3.deriv]
  field_simp
  ring

/-- The silane-route estimate minus the hydrogen-route estimate, multiplied by the WF₆ conversion 1 − ws, equals the balance residual ss(1 − rs) − hs/2 − 3(1 − ws)/2 + qs. -/
theorem conversion_times_route_difference_eq_balance_residual (ss ws rs qs hs : ℝ) (hss : 0 < ss) (hws : 0 < ws) (hrs : 0 < rs) (hqs : 0 < qs)
    (hhs : 0 < hs) (hne : 1 - ws ≠ 0) (hne1 : 2 * (1 - ws) ≠ 0) :
    (1 - ws) * ((ss * (1 - rs) - qs) / (1 - ws) - 3 / 2 - (hs - 4 * qs) / (2 * (1 - ws))) = ss * (1 - rs) - hs / 2 - 3 * (1 - ws) / 2 + qs := by
  field_simp
  ring

/-- If the H₂ and SiF₄ readings are both too high by the factor 1 + eps, the hydrogen-route estimate minus 3/2 is multiplied by that factor. -/
theorem calibration_error_scales_hydrogen_route_excess (aa qs hs eps : ℝ) (haa : 0 < aa) (hqs : 0 < qs) (hhs : 0 < hs) (heps : 0 < eps) :
    ((1 + eps) * hs - 4 * (1 + eps) * qs) / (2 * aa) = (1 + eps) * (3 / 2 + (hs - 4 * qs) / (2 * aa) - 3 / 2) := by
  ring

/-- If wall decomposition consumes an additional ds moles of silane per mole of WF₆ fed, the silane route returns xs + ds/aa instead of xs. -/
theorem wall_loss_biases_silane_route (xs fs aa ss ds : ℝ) (hxs : 0 < xs) (hfs : 0 < fs) (haa : 0 < aa) (hss : 0 < ss)
    (hds : 0 < ds) :
    (ss * (1 - (1 - (aa * (xs + 3 * fs / 2) + ds) / ss)) - 3 * fs * aa / 2) / aa = xs + ds / aa := by
  field_simp
  ring

/-- If wall decomposition of silane raises the H₂ reading by 2ds, the hydrogen route returns xs + ds/aa instead of xs. -/
theorem wall_loss_biases_hydrogen_route (xs fs aa ds : ℝ) (hxs : 0 < xs) (hfs : 0 < fs) (haa : 0 < aa) (hds : 0 < ds) :
    3 / 2 + (aa * (2 * xs + 6 * fs - 3) + 2 * ds - 4 * (3 * fs * aa / 2)) / (2 * aa) = xs + ds / aa := by
  field_simp
  ring

end CompositionOfCvdTungstenSilicideFrom
